import Mathlib

/-!
# Polaron in an oxide with a Hubbard U correction: energy curvature and site weights

An electron polaron in an oxide occupies one spin orbital, with the lattice and all orbitals frozen. A Hubbard U correction acts on the metal d orbitals. Ef is the energy at filling f, measured from the empty orbital; e1 is its slope dE/df at f = 0, and K is its constant second derivative d²E/df², correction included. Of the polaron's total d weight W, the fraction aa sits on the central site and the rest is shared equally by zz neighbours. sg is the sum over sites of the squared fractions. If C is the curvature without the correction, the U that cancels it is C/(W²·sg).
-/

open Real

namespace PolaronInAnOxideWithA

/-- For an energy quadratic in the filling f with curvature K, the difference between the energy and the straight line joining its values at f = 0 and f = 1 is −K·f·(1 − f)/2. -/
theorem energy_deviation_from_straight_line (f e1 K Ef : ℝ) (hf : 0 < f) (he1 : 0 < e1) (hK : 0 < K)
    (eEf : Ef = e1 * f + K * f ^ 2 / 2) :
    Ef - f * (e1 * 1 + K * 1 ^ 2 / 2) = (-K) * f * (1 - f) / 2 := by
  subst eEf
  ring

/-- The sum of squared site fractions equals its evenly spread value 1/(zz + 1) plus (zz + 1)/zz times the squared departure of the central fraction from 1/(zz + 1). -/
theorem sum_of_squared_fractions_about_even_spread (zz aa sg : ℝ) (hzz : 0 < zz) (haa : 0 < aa) (esg : sg = aa ^ 2 + (1 - aa) ^ 2 / zz) :
    sg = 1 / (zz + 1) + (zz + 1) / zz * (aa - 1 / (zz + 1)) ^ 2 := by
  subst esg
  field_simp
  ring

/-- The reciprocal of sg equals 1/aa², the value from the central term alone, divided by one plus the ratio of the neighbours' term to the central term. -/
theorem inverse_sum_of_squared_fractions_central_site_factored (zz aa sg : ℝ) (hzz : 0 < zz) (haa : 0 < aa) (hne : sg ≠ 0)
    (hne1 : 1 + (1 - aa) ^ 2 / (zz * aa ^ 2) ≠ 0) (esg : sg = aa ^ 2 + (1 - aa) ^ 2 / zz) :
    1 / sg = 1 / aa ^ 2 / (1 + (1 - aa) ^ 2 / (zz * aa ^ 2)) := by
  subst esg
  field_simp

end PolaronInAnOxideWithA
